import Mathlib

/-!
# The sin²ψ law and the strain-free direction in a film of body-centred cubic grains

A flat, untextured film under equal biaxial stress consists of body-centred cubic grains with cube edge aa, first-neighbour spring constant k1, second-neighbour spring constant 2·k1/3 (making them elastically isotropic) and added volume stiffness bv. Here aa, k1 and bv are positive; for springs alone, 0 replaces bv.

These expressions are premises. The Lamé constants are muS = 2·k1/(3·aa) and lamS = muS+bv. Poisson's ratio is nuS = lamS/(2(lamS+muS)), and the biaxial modulus is MS = 2·muS·(3·lamS+2·muS)/(lamS+2·muS). With in-plane strain mm, the free surface gives the normal strain zS = −2·lamS·mm/(lamS+2·muS), and the in-plane stress is 2·muS·(mm−zS). To first order, lattice planes whose normal is tilted by ps from the film normal have strain zS+(mm−zS)·sin²ps. The quantity xS = 2(muS+bv)/(5·muS+3·bv) is the model's value of sin²ψ₀, where ψ₀ is the strain-free tilt.
-/

open Real

namespace TheSinLawAndTheStrain

/-- The in-plane stress 2·muS·(mm − zS) equals the biaxial modulus MS times the in-plane strain mm. -/
theorem in_plane_stress_eq_biaxial_modulus_mul_strain (mm k1 aa bv muS lamS MS zS : ℝ) (hk1 : 0 < k1) (haa : 0 < aa) (hbv : 0 < bv)
    (emuS : muS = 2 * k1 / (3 * aa)) (elamS : lamS = muS + bv)
    (eMS : MS = 2 * muS * (3 * lamS + 2 * muS) / (lamS + 2 * muS))
    (ezS : zS = (-2) * lamS * mm / (lamS + 2 * muS)) :
    2 * muS * (mm - zS) = MS * mm := by
  subst ezS eMS elamS emuS
  field_simp
  ring

/-- At a tilt ps > 0, the first-order lattice strain equals the in-plane stress MS·mm divided by 2·muS, times the bracket sin²ps − 2·lamS/(3·lamS + 2·muS). -/
theorem lattice_strain_linear_in_sin_sq_tilt (ps mm k1 aa bv muS lamS MS zS : ℝ) (hps : 0 < ps) (hk1 : 0 < k1) (haa : 0 < aa)
    (hbv : 0 < bv) (emuS : muS = 2 * k1 / (3 * aa)) (elamS : lamS = muS + bv)
    (eMS : MS = 2 * muS * (3 * lamS + 2 * muS) / (lamS + 2 * muS))
    (ezS : zS = (-2) * lamS * mm / (lamS + 2 * muS)) :
    zS + (mm - zS) * (sin ps) ^ 2 = MS * mm / (2 * muS) * ((sin ps) ^ 2 - 2 * lamS / (3 * lamS + 2 * muS)) := by
  subst ezS eMS elamS emuS
  field_simp
  ring

/-- The value 2·lamS/(3·lamS + 2·muS) of sin²ps at which that bracket vanishes equals xS = 2(muS + bv)/(5·muS + 3·bv). -/
theorem strain_free_sin_sq_in_terms_of_volume_stiffness (k1 aa bv muS lamS xS : ℝ) (hk1 : 0 < k1) (haa : 0 < aa) (hbv : 0 < bv)
    (emuS : muS = 2 * k1 / (3 * aa)) (elamS : lamS = muS + bv)
    (exS : xS = 2 * (muS + bv) / (5 * muS + 3 * bv)) :
    2 * lamS / (3 * lamS + 2 * muS) = xS := by
  subst exS elamS emuS
  ring

/-- The model's value xS of sin²ψ₀ equals 2·nuS/(1 + nuS), where nuS is its Poisson's ratio. -/
theorem strain_free_sin_sq_in_terms_of_poisson_ratio (k1 aa bv muS lamS nuS xS : ℝ) (hk1 : 0 < k1) (haa : 0 < aa) (hbv : 0 < bv)
    (emuS : muS = 2 * k1 / (3 * aa)) (elamS : lamS = muS + bv)
    (enuS : nuS = lamS / (2 * (lamS + muS))) (exS : xS = 2 * (muS + bv) / (5 * muS + 3 * bv)) :
    2 * nuS / (1 + nuS) = xS := by
  subst exS enuS elamS emuS
  field_simp
  ring

/-- With springs alone, Poisson's ratio is 1/4 for any positive spring constant k1 and cube edge aa. -/
theorem poisson_ratio_springs_alone_eq_one_quarter (k1 aa : ℝ) (hk1 : 0 < k1) (haa : 0 < aa)
    (hne : 2 * (2 * k1 / (3 * aa) + 0 + 2 * k1 / (3 * aa)) ≠ 0) :
    (2 * k1 / (3 * aa) + 0) / (2 * (2 * k1 / (3 * aa) + 0 + 2 * k1 / (3 * aa))) = 1 / 4 := by
  field_simp
  ring

/-- With springs alone, sin²ψ₀ is 2/5 for any positive spring constant k1 and cube edge aa. -/
theorem strain_free_sin_sq_springs_alone_eq_two_fifths (k1 aa : ℝ) (hk1 : 0 < k1) (haa : 0 < aa) (hne : 5 * (2 * k1 / (3 * aa)) + 3 * 0 ≠ 0) :
    2 * (2 * k1 / (3 * aa) + 0) / (5 * (2 * k1 / (3 * aa)) + 3 * 0) = 2 / 5 := by
  field_simp
  ring

/-- At fixed k1 and aa, the derivative of sin²ψ₀ with respect to the volume stiffness bv is 4·muS/(5·muS + 3·bv)² for bv > 0. -/
theorem deriv_strain_free_sin_sq_wrt_volume_stiffness (k1 aa bv muS : ℝ) (hk1 : 0 < k1) (haa : 0 < aa) (hbv : 0 < bv)
    (emuS : muS = 2 * k1 / (3 * aa)) :
    deriv (fun bv ↦ 2 * (2 * k1 / (3 * aa) + bv) / (5 * (2 * k1 / (3 * aa)) + 3 * bv)) bv = 4 * muS / (5 * muS + 3 * bv) ^ 2 := by
  subst emuS
  have hder : HasDerivAt (fun bv ↦ 2 * (2 * k1 / (3 * aa) + bv) / (5 * (2 * k1 / (3 * aa)) + 3 * bv)) _ bv :=
    (((hasDerivAt_id' _).const_add (2 * k1 / (3 * aa))).const_mul 2).fun_div (((hasDerivAt_id' _).const_mul 3).const_add (5 * (2 * k1 / (3 * aa)))) (by positivity)
  rw [hder.deriv]
  ring

end TheSinLawAndTheStrain
